import Mathlib

/-!
# Algebraic steps for the punch-through optimum of a uniform drift layer

A uniformly doped, fully depleted drift layer is to block a given voltage with the least on-resistance, at constant mobility and permittivity. Breakdown occurs when the ionisation coefficient A·Eⁿ (E the field magnitude, exponent n > 1) integrates to 1 across the layer. The free variable is r, the ratio of far-end field to peak field.

For n = 7 and s = r + 1/r, the derivative of the logarithm of the resistance with respect to s is (s³ − 4s² − 2s + 4)/[s(s² − 2)(s² − 4)]. The symbol t is the shifted variable s − 4/3.

For general n, dropping the term rⁿ⁺¹ from the breakdown criterion makes the resistance proportional to a product of powers of 1 + r and 1 − r. The symbol ra = (n − 1)/[3(n + 1)] is the field ratio minimising this approximate resistance.
-/

open Real

namespace AlgebraicStepsForThePunchThrough

/-- For t > 0, substituting s = 4/3 + t turns the cubic s³ − 4s² − 2s + 4 of the case n = 7 into t³ − 22t/3 − 92/27. -/
theorem shift_removes_quadratic_term_of_exponent_seven_cubic (t : ℝ) (ht : 0 < t) :
    (4 / 3 + t) ^ 3 - 4 * (4 / 3 + t) ^ 2 - 2 * (4 / 3 + t) + 4 = t ^ 3 - 22 * t / 3 - 92 / 27 := by
  ring

/-- For n > 0, the field ratio ra = (n − 1)/[3(n + 1)] satisfies 1 + ra = 2(2n + 1)/[3(n + 1)]. -/
theorem one_add_approximate_optimal_field_ratio (n ra : ℝ) (hn : 0 < n) (era : ra = (n - 1) / (3 * (n + 1))) :
    1 + ra = 2 * (2 * n + 1) / (3 * (n + 1)) := by
  subst era
  field_simp
  ring

/-- For n > 0, the field ratio ra = (n − 1)/[3(n + 1)] satisfies 1 − ra = 2(n + 2)/[3(n + 1)]. -/
theorem one_sub_approximate_optimal_field_ratio (n ra : ℝ) (hn : 0 < n) (era : ra = (n - 1) / (3 * (n + 1))) :
    1 - ra = 2 * (n + 2) / (3 * (n + 1)) := by
  subst era
  field_simp
  ring

end AlgebraicStepsForThePunchThrough
